import Mathlib

/-!
# Steps on a vicinal surface: the Calogero–Sutherland parameter and the diffraction exponent

Non-crossing steps on a vicinal surface have mean spacing L, stiffness s and, at separation x, pair repulsion A/x² per unit length. At thermal energy kT the dimensionless coupling is g = As/(kT)². The steps map onto quantum particles whose Hamiltonian, divided by kT/(2s), has the pair term 2g/x². The Calogero–Sutherland form writes its coefficient as 2λ(λ − 1). Here lb stands for λ, and b = 2λ.

Long-wave step displacements are taken to be Gaussian. The variance of the displacement difference then grows as (2L²/(π²b)) ln(R/L), where R is the distance with its component along the steps rescaled. In kinematic diffraction the peak of order m lies at wave-vector transfer Q = 2πm/L across the steps. There the phase correlation exp(−½Q² × variance) decays as R^(−η), which defines the exponent η. These physical results are premises; the theorems check two algebraic steps.
-/

open Real

namespace StepsOnAVicinalSurfaceThe

/-- For coupling g > 0, the value λ = (1 + √(1 + 4g))/2 makes the Calogero–Sutherland coefficient 2λ(λ − 1) equal to the pair coefficient 2g. -/
theorem calogero_sutherland_parameter_matches_pair_coefficient (g lb : ℝ) (hg : 0 < g) (elb : lb = (1 + √(1 + 4 * g)) / 2) :
    2 * lb * (lb - 1) = 2 * g := by
  subst elb
  grind

/-- For positive b, L and m, the expression for the exponent η, half the square of Q = 2πm/L times the variance coefficient 2L²/(π²b), equals 4m²/b. -/
theorem diffraction_exponent_eq_four_m_sq_div_b (b L m : ℝ) (hb : 0 < b) (hL : 0 < L) (hm : 0 < m) :
    (2 * π * m / L) ^ 2 / 2 * 2 * L ^ 2 / (π ^ 2 * b) = 4 * m ^ 2 / b := by
  field_simp
  ring

end StepsOnAVicinalSurfaceThe
